import Mathlib

/-!
# Oxidation of metal below a sputtered surface

A metal target is sputtered while oxygen is implanted in a thin plane below its surface. In the steady state, without diffusion, the material moves from this plane to the surface at speed vv and reacts on the way. At distance ss from the plane towards the surface, nM and nR are the number densities of unreacted metal and unreacted oxygen, and r = nM/nR. At the plane they are m0 and NN. Metal is lost at the rate kk·nM·nR per volume, and each metal atom binds zz oxygen atoms.

In dimensionless form, a = NN/(zz·m0) is the oxygen supply relative to stoichiometry, x = kk·zz·m0·ss/vv is the scaled time since the plane, and u = nM/m0 is the unreacted metal fraction. For abundant oxygen, y = a·x and ep = 1/a are used, and g is u written in these two variables.
-/

open Real

namespace OxidationOfMetalBelowASputtered

/-- The closed-form density of unreacted metal satisfies the rate equation vv·dnM/dss = −kk·nM·nR. -/
theorem metal_density_satisfies_rate_equation (kk vv m0 NN zz ss r nR nM : ℝ) (hkk : 0 < kk) (hvv : 0 < vv) (hm0 : 0 < m0)
    (hNN : 0 < NN) (hzz : 0 < zz) (hss : 0 < ss) (hne : 1 - zz * r ≠ 0)
    (hne1 : 1 - zz * (m0 / NN * exp ((-kk) * (NN - zz * m0) * ss / vv)) ≠ 0)
    (er : r = m0 / NN * exp ((-kk) * (NN - zz * m0) * ss / vv))
    (enR : nR = (NN - zz * m0) / (1 - zz * r)) (enM : nM = r * nR) :
    vv * deriv (fun ss ↦ m0 / NN * exp ((-kk) * (NN - zz * m0) * ss / vv) * ((NN - zz * m0) / (1 - zz * (m0 / NN * exp ((-kk) * (NN - zz * m0) * ss / vv))))) ss = (-kk) * nM * nR := by
  subst enM enR er
  have hder : HasDerivAt (fun ss ↦ m0 / NN * exp ((-kk) * (NN - zz * m0) * ss / vv) * ((NN - zz * m0) / (1 - zz * (m0 / NN * exp ((-kk) * (NN - zz * m0) * ss / vv))))) _ ss :=
    ((((hasDerivAt_id' _).const_mul ((-kk) * (NN - zz * m0))).div_const vv).exp.const_mul (m0 / NN)).fun_mul ((hasDerivAt_const _ (NN - zz * m0)).fun_div ((((((hasDerivAt_id' _).const_mul ((-kk) * (NN - zz * m0))).div_const vv).exp.const_mul (m0 / NN)).const_mul zz).const_sub 1) hne1)
  rw [hder.deriv]
  field_simp
  ring

/-- The closed-form density of unreacted oxygen satisfies the rate equation vv·dnR/dss = −zz·kk·nM·nR. -/
theorem oxygen_density_satisfies_rate_equation (kk vv m0 NN zz ss r nR nM : ℝ) (hkk : 0 < kk) (hvv : 0 < vv) (hm0 : 0 < m0)
    (hNN : 0 < NN) (hzz : 0 < zz) (hss : 0 < ss) (hne : 1 - zz * r ≠ 0)
    (hne1 : 1 - zz * (m0 / NN * exp ((-kk) * (NN - zz * m0) * ss / vv)) ≠ 0)
    (er : r = m0 / NN * exp ((-kk) * (NN - zz * m0) * ss / vv))
    (enR : nR = (NN - zz * m0) / (1 - zz * r)) (enM : nM = r * nR) :
    vv * deriv (fun ss ↦ (NN - zz * m0) / (1 - zz * (m0 / NN * exp ((-kk) * (NN - zz * m0) * ss / vv)))) ss = (-zz) * kk * nM * nR := by
  subst enM enR er
  have hder : HasDerivAt (fun ss ↦ (NN - zz * m0) / (1 - zz * (m0 / NN * exp ((-kk) * (NN - zz * m0) * ss / vv)))) _ ss :=
    (hasDerivAt_const _ (NN - zz * m0)).fun_div ((((((hasDerivAt_id' _).const_mul ((-kk) * (NN - zz * m0))).div_const vv).exp.const_mul (m0 / NN)).const_mul zz).const_sub 1) hne1
  rw [hder.deriv]
  field_simp
  ring

/-- The unreacted metal fraction u = (a − 1)/(a·exp((a − 1)x) − 1) satisfies du/dx = −u(u + a − 1). -/
theorem metal_fraction_satisfies_dimensionless_rate_equation (a x u : ℝ) (ha : 0 < a) (hx : 0 < x) (hne : a * exp ((a - 1) * x) - 1 ≠ 0)
    (eu : u = (a - 1) / (a * exp ((a - 1) * x) - 1)) :
    deriv (fun x ↦ (a - 1) / (a * exp ((a - 1) * x) - 1)) x = (-u) * (u + a - 1) := by
  subst eu
  have hder : HasDerivAt (fun x ↦ (a - 1) / (a * exp ((a - 1) * x) - 1)) _ x :=
    (hasDerivAt_const _ (a - 1)).fun_div ((((hasDerivAt_id' _).const_mul (a - 1)).exp.const_mul a).sub_const 1) hne
  rw [hder.deriv]
  field_simp
  ring

/-- With a = 1/ep and x = y·ep, the unreacted metal fraction becomes (1 − ep)/(exp(y(1 − ep)) − ep). -/
theorem metal_fraction_in_abundant_oxygen_variables (y ep g : ℝ) (hy : 0 < y) (hep : 0 < ep) (hne : exp (y * (1 - ep)) - ep ≠ 0)
    (hne1 : 1 / ep * exp ((1 / ep - 1) * (y * ep)) - 1 ≠ 0)
    (eg : g = (1 - ep) / (exp (y * (1 - ep)) - ep)) :
    (1 / ep - 1) / (1 / ep * exp ((1 / ep - 1) * (y * ep)) - 1) = g := by
  subst eg
  field_simp

/-- The derivative of the unreacted metal fraction with respect to ep at fixed y, taken at ep = 0, is exp(−y)·(y − 1 + exp(−y)). -/
theorem first_order_coefficient_for_abundant_oxygen (y : ℝ) (hy : 0 < y) (hne : exp (y * (1 - 0)) - 0 ≠ 0) :
    deriv (fun ep ↦ (1 - ep) / (exp (y * (1 - ep)) - ep)) 0 = exp (-y) * (y - 1 + exp (-y)) := by
  have hder : HasDerivAt (fun ep ↦ (1 - ep) / (exp (y * (1 - ep)) - ep)) _ 0 :=
    ((hasDerivAt_id' _).const_sub 1).fun_div ((((hasDerivAt_id' _).const_sub 1).const_mul y).exp.fun_sub (hasDerivAt_id' _)) (by positivity)
  rw [hder.deriv]
  simp only [Real.exp_add, Real.exp_sub, Real.exp_neg]
  field_simp
  ring

end OxidationOfMetalBelowASputtered
